import Mathlib

/-!
# Moment ratio of Jahn–Teller absorption bands: triplet and doublet

A cubic centre absorbs from a nondegenerate ground state into an orbital triplet or doublet, coupled linearly to harmonic, thermally distributed vibrations. The nuclei stay fixed during the transition. R = M₄/M₂², where M₂ and M₄ are the band's second and fourth central moments. The a₁g, e_g and t₂g modes contribute shares f_a, f_e and f_t of M₂, which sum to one.

For the triplet, the Gaussian averages give 3 − R = 3·f_e·f_t + f_t²/2. In the triplet theorem, f is f_t and there is no a₁g coupling, so f_e = 1 − f.

For a doublet with equally absorbing components, coupled to a₁g and e_g modes, they give R = 3·f_a² + 6·f_a·f_e + 2·f_e². In the doublet theorem, f is f_e, so f_a = 1 − f.

Both moment formulas are taken as given; the theorems rearrange them algebraically.
-/

open Real

namespace MomentRatioOfJahnTellerAbsorption

/-- For a triplet without a₁g coupling and with t₂g share f > 0, the expression 3(1 − f)f + f²/2 for 3 − R equals 9/10 − (5/2)(f − 3/5)². -/
theorem triplet_ratio_deficit_completed_square (f : ℝ) (hf : 0 < f) :
    3 * (1 - f) * f + f ^ 2 / 2 = 9 / 10 - 5 / 2 * (f - 3 / 5) ^ 2 := by
  ring

/-- For a doublet with e_g share f > 0 and a₁g share 1 − f, the expression 3(1 − f)² + 6(1 − f)f + 2f² for R equals 3 − f². -/
theorem doublet_ratio_eq_three_sub_share_sq (f : ℝ) (hf : 0 < f) :
    3 * (1 - f) ^ 2 + 6 * (1 - f) * f + 2 * f ^ 2 = 3 - f ^ 2 := by
  ring

end MomentRatioOfJahnTellerAbsorption
